import Mathlib

/-!
# Carrier multiplication and avalanche breakdown in a p-i-n region

A reverse-biased p-i-n structure multiplies carriers by impact ionisation in a region of length ell with total voltage drop v and uniform field v/ell. Electrons and holes have the same ionisation coefficient α = A·exp(−B·ell/v), the mean number of pairs created per carrier and unit path. The state is steady, recombination is neglected, and only electrons are injected, at one end. M is the output current divided by the injected current, and u = α·ell; breakdown is u = 1. The region can be divided into nn equal cells, each with gain k, the number of pairs created in the cell per carrier entering it.

Below breakdown, w = −ln u, y = ln(A·ell) and C = B·ell, so that v = C/(y + w). At fixed ell, S = 1/(d ln M/dv) = C·(exp w − 1)/(y + w)² is the voltage per e-fold of M.
-/

open Real

namespace CarrierMultiplicationAndAvalancheBreakdownIn

/-- For two cells with gain k = (u/2)/(1 − u/2), the multiplication (1 + k)/(1 − k) equals 1/(1 − u). -/
theorem two_cell_multiplication_eq (u : ℝ) (hu : 0 < u) (hne : 1 - u / 2 / (1 - u / 2) ≠ 0) (hne1 : 1 - u / 2 ≠ 0)
    (hne2 : 1 - u ≠ 0) :
    (1 + u / 2 / (1 - u / 2)) / (1 - u / 2 / (1 - u / 2)) = 1 / (1 - u) := by
  grind

/-- For nn cells with gain k = (u/nn)/(1 − u/nn), the multiplication (1 + k)/(1 − (nn − 1)·k) equals 1/(1 − u). -/
theorem n_cell_multiplication_eq (u nn : ℝ) (hu : 0 < u) (hnn : 0 < nn) (hne : 1 - (nn - 1) * (u / nn / (1 - u / nn)) ≠ 0)
    (hne1 : 1 - u / nn ≠ 0) (hne2 : 1 - u ≠ 0) :
    (1 + u / nn / (1 - u / nn)) / (1 - (nn - 1) * (u / nn / (1 - u / nn))) = 1 / (1 - u) := by
  grind

/-- At fixed length, the derivative of ln M = −ln(1 − u) with respect to the voltage v is u/(1 − u) · B·ell/v². -/
theorem deriv_log_multiplication_voltage (v A B ell : ℝ) (hv : 0 < v) (hA : 0 < A) (hB : 0 < B) (hell : 0 < ell)
    (hne : 1 - A * ell * exp ((-B) * ell / v) ≠ 0) :
    deriv (fun v ↦ -log (1 - A * ell * exp ((-B) * ell / v))) v = A * ell * exp ((-B) * ell / v) / (1 - A * ell * exp ((-B) * ell / v)) * B * ell / v ^ 2 := by
  have hder : HasDerivAt (fun v ↦ -log (1 - A * ell * exp ((-B) * ell / v))) _ v :=
    (((((hasDerivAt_const _ ((-B) * ell)).fun_div (hasDerivAt_id' _) (by positivity)).exp.const_mul (A * ell)).const_sub 1).log hne).fun_neg
  rw [hder.deriv]
  ring

/-- The voltage per e-fold of multiplication, S, equals the voltage missing to breakdown, C/y − C/(y + w), times the factor (exp w − 1)/(w·(1 + w/y)). -/
theorem voltage_per_efold_eq_missing_voltage_mul_factor (w y C : ℝ) (hw : 0 < w) (hy : 0 < y) (hC : 0 < C) :
    (exp w - 1) * C / (y + w) ^ 2 = (C / y - C / (y + w)) * (exp w - 1) / (w * (1 + w / y)) := by
  field_simp
  ring

/-- At fixed y, the derivative of S/C = (exp w − 1)/(y + w)² with respect to w, multiplied by (y + w)³, equals exp w · (y + w − 2) + 2. -/
theorem deriv_scaled_voltage_per_efold (w y : ℝ) (hw : 0 < w) (hy : 0 < y) :
    deriv (fun w ↦ (exp w - 1) / (y + w) ^ 2) w * (y + w) ^ 3 = exp w * (y + w - 2) + 2 := by
  have hder : HasDerivAt (fun w ↦ (exp w - 1) / (y + w) ^ 2) _ w :=
    ((hasDerivAt_id' _).exp.sub_const 1).fun_div (((hasDerivAt_id' _).const_add y).fun_pow 2) (by positivity)
  rw [hder.deriv]
  field_simp
  ring

end CarrierMultiplicationAndAvalancheBreakdownIn
